# The exchange-correlation hole of the symmetric Hubbard dimer's singlet ground state equals the exchange hole only at U = 0

Put two electrons on two equivalent sites, with hopping \(t=1\) and no repulsion. The covalent singlet has one electron on each site, and the ionic singlet is the normalised sum of the two doubly occupied configurations. In the basis (covalent, ionic), the block of the Hamiltonian for singlets even under exchange of the sites is

\[
\begin{pmatrix}0&-2\\-2&0\end{pmatrix},
\]

and its ground state is \((1,1)/\sqrt2\). Given one electron on a site, the other is there with probability \(1/2\) and on the far site with probability \(1/2\). Subtracting the density, which is one per site, leaves a hole of \(-1/2\) on each site.

Now let two electrons on the same site repel with energy \(U=3\), which replaces the lower right entry by 3. The ground state becomes \((2,1)/\sqrt5\), with energy \(3\cdot\tfrac15-4\cdot\tfrac25=-1\). The second electron is on the same site with probability \(1/5\), so the hole is \(-4/5\) on the near site and \(-1/5\) on the far site. The density has not changed, but the hole has moved towards the reference electron.

## The hole as a function of U and t

For hopping \(t>0\) and any real on-site interaction \(U\), the singlet block has off-diagonal entries \(-2t\), upper left entry 0 and lower right entry \(U\). Let

\[
R=\sqrt{U^2+16t^2},\qquad s=\frac12\left(1-\frac UR\right).
\]

Every normalised ground state of the singlet block has ionic weight \(s\). Its exchange-correlation hole is \(s-1\) on the site of the reference electron and \(-s\) on the other site. The exchange hole of the doubly occupied bonding orbital, which has the same density, is \(-1/2\) on both sites. The two holes agree exactly when \(U=0\), and the first tends to \((-1,0)\) as \(U\to\infty\) at fixed \(t\).

## Pair-density normalisation and the exchange error

A code that extracts the hole from a two-particle density matrix relies on the convention for counting pairs. With ordered pairs, the dimer's hole sums to \(-1\). If the pair density is halved and the density is computed separately, the sum becomes \(-3/2\), which exposes the missing factor.

In this two-site model the on-site interaction energy is \(Us\), whereas the density combined with the exchange hole gives \(U/2\). For large positive \(U\), closed-shell exact exchange therefore leaves too much weight on double occupation.

## From the energy minimum to the hole

Label the sites \(0,1\), and let \(v=(v_0,v_1)\) hold the covalent and ionic amplitudes, with \(v_0^2+v_1^2=1\). The amplitude for one electron on site \(i\) and the other on site \(j\) is \(v_1/\sqrt2\) if \(i=j\) and \(v_0/\sqrt2\) otherwise. The pair density \(P_{ij}\) is twice its square:

\[
P_{ii}=v_1^2,\qquad P_{ij}=v_0^2\quad(i\ne j).
\]

The density is \(\rho_i=\sum_jP_{ij}=v_0^2+v_1^2=1\). The hole \(h_{ij}=P_{ij}/\rho_i-\rho_j\) is therefore \(v_1^2-1\) on the same site and \(v_0^2-1=-v_1^2\) on the other, so only \(v_1^2\) remains to be found.

The energy is \(E=Uv_1^2-4tv_0v_1\). Set \(c=v_0^2-v_1^2\) and \(d=2v_0v_1\). Then \(c^2+d^2=(v_0^2+v_1^2)^2=1\) and \(v_1^2=(1-c)/2\), so

\[
E=\tfrac12\bigl(U-(Uc+4td)\bigr).
\]

Since \(c^2+d^2=1\),

\[
R^2-(Uc+4td)^2=(Ud-4tc)^2\ge0,
\]

which gives \(E\ge(U-R)/2\). The vector \((\sqrt{1-s},\sqrt s)\) attains this bound. It is well defined because \(|U|\le R\) puts \(s\) in \([0,1]\). The product of its entries is \(\sqrt{s(1-s)}=2t/R\), so \(c=U/R\), \(d=4t/R\) and \(Uc+4td=R\).

Any other ground state has the same energy, so it also satisfies \(Uc+4td=R\). Then

\[
(Rc-U)^2+(Rd-4t)^2=2R\bigl(R-(Uc+4td)\bigr)=0,
\]

which forces \(c=U/R\) and \(v_1^2=s\).

For the bonding orbital \(\varphi_i=1/\sqrt2\), the spin-summed density matrix is \(\gamma_{ij}=2\varphi_i\varphi_j=1\). Its exchange hole is \(-\gamma_{ij}^2/(2\gamma_{ii})=-1/2\). Equality with \(h_{ij}\) requires \(s=1/2\), hence \(U=0\); conversely, \(U=0\) gives \(s=1/2\).

For \(U>0\) we have \(U\le R\le U+4t\), so

\[
0\le s=\frac{R-U}{2R}\le\frac{2t}{U}.
\]

Thus \(s\to0\), and the hole tends to \((-1,0)\). The bound suffices for the limit but is not the actual rate: \(s=8t^2/(R(R+U))\), which behaves as \(4t^2/U^2\) for large \(U\).

## The Lean file

```lean
import Mathlib

open Matrix Filter Topology

namespace HubbardDimerHole

noncomputable section

/-- The Hamiltonian block of the symmetric Hubbard dimer for singlets even under exchange of the
sites, in the basis (covalent, ionic). -/
def singletBlock (t U : ℝ) : Matrix (Fin 2) (Fin 2) ℝ := !![0, -2 * t; -2 * t, U]

/-- A ground state is a normalized state whose energy is minimal among normalized states. -/
def IsGroundState (t U : ℝ) (v : Fin 2 → ℝ) : Prop :=
  v ⬝ᵥ v = 1 ∧ ∀ w : Fin 2 → ℝ, w ⬝ᵥ w = 1 →
    v ⬝ᵥ (singletBlock t U *ᵥ v) ≤ w ⬝ᵥ (singletBlock t U *ᵥ w)

/-- The spatial amplitude for one electron on site `i` and the other on site `j`. -/
def pairAmplitude (v : Fin 2 → ℝ) (i j : Fin 2) : ℝ := (if i = j then v 1 else v 0) / √2

/-- The pair density of the two electrons, counting ordered pairs. -/
def pairDensity (v : Fin 2 → ℝ) (i j : Fin 2) : ℝ := 2 * pairAmplitude v i j ^ 2

/-- The electron density on site `i`: the pair density summed over the other electron. -/
def density (v : Fin 2 → ℝ) (i : Fin 2) : ℝ := ∑ j, pairDensity v i j

/-- The exchange-correlation hole at site `j` around an electron at site `i`. -/
def xcHole (v : Fin 2 → ℝ) (i j : Fin 2) : ℝ := pairDensity v i j / density v i - density v j

/-- The spin-summed density matrix of a doubly occupied real orbital. -/
def orbitalDM (φ : Fin 2 → ℝ) (i j : Fin 2) : ℝ := 2 * φ i * φ j

/-- The closed-shell exchange hole of a doubly occupied real orbital. -/
def exchangeHole (φ : Fin 2 → ℝ) (i j : Fin 2) : ℝ :=
  -(orbitalDM φ i j) ^ 2 / (2 * orbitalDM φ i i)

/-- The bonding orbital, with equal amplitudes on the two sites. -/
def bondingOrbital : Fin 2 → ℝ := fun _ => 1 / √2

/-- The energy scale `√(U² + 16 t²)` of the singlet block. -/
def splitting (t U : ℝ) : ℝ := √(U ^ 2 + 16 * t ^ 2)

/-- The ionic weight `s = (1 - U / √(U² + 16 t²)) / 2`. -/
def ionicWeight (t U : ℝ) : ℝ := (1 - U / splitting t U) / 2

/-- The state with nonnegative amplitudes and ionic weight `s`. -/
def groundVector (t U : ℝ) : Fin 2 → ℝ := ![√(1 - ionicWeight t U), √(ionicWeight t U)]

/-- The on-site pair density is the ionic weight, the inter-site one the covalent weight. -/
theorem pairDensity_eq (v : Fin 2 → ℝ) (i j : Fin 2) :
    pairDensity v i j = if i = j then v 1 ^ 2 else v 0 ^ 2 := by
  have h : (√2 : ℝ) ^ 2 = 2 := Real.sq_sqrt (by norm_num)
  simp only [pairDensity, pairAmplitude, div_pow, h]
  split_ifs <;> ring

/-- Every normalized state of the singlet block has electron density one on each site. -/
theorem density_eq_one {v : Fin 2 → ℝ} (h : v ⬝ᵥ v = 1) (i : Fin 2) : density v i = 1 := by
  rw [dotProduct, Fin.sum_univ_two] at h
  fin_cases i <;> simp [density, pairDensity_eq, Fin.sum_univ_two] <;> linear_combination h

/-- The energy is the repulsion in the ionic part plus the covalent-ionic hopping term. -/
theorem energy_eq (t U : ℝ) (v : Fin 2 → ℝ) :
    v ⬝ᵥ (singletBlock t U *ᵥ v) = U * v 1 ^ 2 - 4 * t * (v 0 * v 1) := by
  simp [singletBlock, dotProduct, Matrix.mulVec, Fin.sum_univ_two]
  ring

/-- For positive hopping the energy scale is positive and squares to `U² + 16 t²`. -/
theorem splitting_spec {t : ℝ} (ht : 0 < t) (U : ℝ) :
    0 < splitting t U ∧ splitting t U ^ 2 = U ^ 2 + 16 * t ^ 2 :=
  ⟨Real.sqrt_pos.2 (by positivity), Real.sq_sqrt (by positivity)⟩

/-- For positive hopping the ionic weight lies between zero and one. -/
theorem ionicWeight_bounds {t : ℝ} (ht : 0 < t) (U : ℝ) :
    0 ≤ ionicWeight t U ∧ ionicWeight t U ≤ 1 := by
  have hR := (splitting_spec ht U).1
  have hU : |U| ≤ splitting t U := Real.abs_le_sqrt (by nlinarith [sq_nonneg t])
  have h1 : U / splitting t U ≤ 1 := (div_le_one hR).2 (abs_le.1 hU).2
  have h2 : -1 ≤ U / splitting t U := (le_div_iff₀ hR).2 (by linarith [(abs_le.1 hU).1])
  unfold ionicWeight
  constructor <;> linarith

/-- For positive hopping the explicit vector is a ground state, with energy `(U - √(U² + 16 t²)) /
2`. -/
theorem groundVector_isGroundState {t : ℝ} (ht : 0 < t) (U : ℝ) :
    IsGroundState t U (groundVector t U) ∧
      groundVector t U ⬝ᵥ (singletBlock t U *ᵥ groundVector t U) = (U - splitting t U) / 2 := by
  obtain ⟨hR, hR2⟩ := splitting_spec ht U
  obtain ⟨s0, s1⟩ := ionicWeight_bounds ht U
  have s1' : 0 ≤ 1 - ionicWeight t U := by linarith
  have a2 := Real.sq_sqrt s1'
  have b2 := Real.sq_sqrt s0
  have hq : (U / splitting t U) ^ 2 + 16 * (t / splitting t U) ^ 2 = 1 := by
    rw [div_pow, div_pow, ← mul_div_assoc, ← add_div, hR2]
    exact div_self (by positivity)
  have hRR : U * (U / splitting t U) + 16 * t * (t / splitting t U) = splitting t U := by
    rw [← mul_div_assoc, ← mul_div_assoc, ← add_div, div_eq_iff hR.ne']
    linear_combination -hR2
  -- the product of the two amplitudes
  have ab : √(1 - ionicWeight t U) * √(ionicWeight t U) = 2 * (t / splitting t U) := by
    have hp : (1 - ionicWeight t U) * ionicWeight t U = (2 * (t / splitting t U)) ^ 2 := by
      unfold ionicWeight
      linear_combination (-1 / 4) * hq
    rw [← Real.sqrt_mul s1', hp, Real.sqrt_sq (by positivity)]
  have hen : groundVector t U ⬝ᵥ (singletBlock t U *ᵥ groundVector t U)
      = (U - splitting t U) / 2 := by
    rw [energy_eq]
    change U * √(ionicWeight t U) ^ 2
      - 4 * t * (√(1 - ionicWeight t U) * √(ionicWeight t U)) = _
    rw [b2, ab]
    unfold ionicWeight
    linear_combination (-1 / 2) * hRR
  refine ⟨⟨?_, fun w hw => ?_⟩, hen⟩
  · rw [dotProduct, Fin.sum_univ_two]
    change √(1 - ionicWeight t U) * √(1 - ionicWeight t U)
      + √(ionicWeight t U) * √(ionicWeight t U) = 1
    linear_combination a2 + b2
  · -- Cauchy-Schwarz for (U, 4t) and the unit vector (w₀² - w₁², 2 w₀ w₁)
    rw [hen, energy_eq]
    rw [dotProduct, Fin.sum_univ_two] at hw
    have hn : (w 0 ^ 2 - w 1 ^ 2) ^ 2 + (2 * w 0 * w 1) ^ 2 = 1 := by
      linear_combination (w 0 * w 0 + w 1 * w 1 + 1) * hw
    have hl : U ^ 2 + 16 * t ^ 2 - (U * (w 0 ^ 2 - w 1 ^ 2) + 4 * t * (2 * w 0 * w 1)) ^ 2
        = (U * (2 * w 0 * w 1) - 4 * t * (w 0 ^ 2 - w 1 ^ 2)) ^ 2 := by
      linear_combination (-(U ^ 2 + 16 * t ^ 2)) * hn
    have hk : |U * (w 0 ^ 2 - w 1 ^ 2) + 4 * t * (2 * w 0 * w 1)| ≤ splitting t U :=
      Real.abs_le_sqrt (by
        linarith [sq_nonneg (U * (2 * w 0 * w 1) - 4 * t * (w 0 ^ 2 - w 1 ^ 2))])
    have he : U * w 1 ^ 2 - 4 * t * (w 0 * w 1)
        = (U - (U * (w 0 ^ 2 - w 1 ^ 2) + 4 * t * (2 * w 0 * w 1))) / 2 := by
      linear_combination (U / 2) * hw
    rw [he]
    linarith [(abs_le.1 hk).2]

/-- For positive hopping, every ground state has ionic weight `s`, and its exchange-correlation hole
is `s - 1` on the site of the reference electron and `-s` on the other site. -/
theorem groundState_xcHole {t U : ℝ} (ht : 0 < t) {v : Fin 2 → ℝ} (h : IsGroundState t U v) :
    v 1 ^ 2 = ionicWeight t U ∧ (∀ i, xcHole v i i = ionicWeight t U - 1) ∧
      ∀ i j, i ≠ j → xcHole v i j = -ionicWeight t U := by
  obtain ⟨hR, hR2⟩ := splitting_spec ht U
  obtain ⟨hg, hen⟩ := groundVector_isGroundState ht U
  have hle := h.2 _ hg.1
  rw [hen, energy_eq] at hle
  have hv := h.1
  rw [dotProduct, Fin.sum_univ_two] at hv
  have hn : (v 0 ^ 2 - v 1 ^ 2) ^ 2 + (2 * v 0 * v 1) ^ 2 = 1 := by
    linear_combination (v 0 * v 0 + v 1 * v 1 + 1) * hv
  have he : U * v 1 ^ 2 - 4 * t * (v 0 * v 1)
      = (U - (U * (v 0 ^ 2 - v 1 ^ 2) + 4 * t * (2 * v 0 * v 1))) / 2 := by
    linear_combination (U / 2) * hv
  rw [he] at hle
  -- minimal energy means equality in Cauchy-Schwarz
  have hs : (splitting t U * (v 0 ^ 2 - v 1 ^ 2) - U) ^ 2
      + (splitting t U * (2 * v 0 * v 1) - 4 * t) ^ 2
      = -2 * (splitting t U *
        (U * (v 0 ^ 2 - v 1 ^ 2) + 4 * t * (2 * v 0 * v 1) - splitting t U)) := by
    linear_combination splitting t U ^ 2 * hn - hR2
  have hp := mul_nonneg hR.le (show 0 ≤ U * (v 0 ^ 2 - v 1 ^ 2) + 4 * t * (2 * v 0 * v 1)
    - splitting t U by linarith)
  have hz : splitting t U * (v 0 ^ 2 - v 1 ^ 2) - U = 0 :=
    (pow_eq_zero_iff two_ne_zero).1 (le_antisymm
      (by linarith [sq_nonneg (splitting t U * (2 * v 0 * v 1) - 4 * t)]) (sq_nonneg _))
  have hc : U / splitting t U = v 0 ^ 2 - v 1 ^ 2 := by
    rw [div_eq_iff hR.ne']
    linear_combination -hz
  have hw : v 1 ^ 2 = ionicWeight t U := by
    rw [ionicWeight, hc]
    linear_combination (1 / 2) * hv
  refine ⟨hw, fun i => ?_, fun i j hij => ?_⟩
  · rw [xcHole, density_eq_one h.1 i, pairDensity_eq, if_pos rfl, hw, div_one]
  · rw [xcHole, density_eq_one h.1 i, density_eq_one h.1 j, pairDensity_eq, if_neg hij, ← hw]
    linear_combination hv

/-- The doubly occupied bonding orbital has one electron per site, and its exchange hole is
`-1/2` on both sites. -/
theorem exchangeHole_bonding :
    (∀ i, orbitalDM bondingOrbital i i = 1) ∧
      ∀ i j, exchangeHole bondingOrbital i j = -1 / 2 := by
  have h : (1 / √2 : ℝ) ^ 2 = 1 / 2 := by
    rw [div_pow, Real.sq_sqrt (by norm_num)]
    norm_num
  have hd : ∀ i j, orbitalDM bondingOrbital i j = 1 := by
    intro i j
    unfold orbitalDM bondingOrbital
    linear_combination 2 * h
  refine ⟨fun i => hd i i, fun i j => ?_⟩
  rw [exchangeHole, hd i j, hd i i]
  norm_num

/-- For positive hopping, the exchange-correlation hole of a ground state equals the exchange hole
of the bonding orbital exactly when `U = 0`. -/
theorem xcHole_eq_exchangeHole_iff {t U : ℝ} (ht : 0 < t) {v : Fin 2 → ℝ}
    (h : IsGroundState t U v) : xcHole v = exchangeHole bondingOrbital ↔ U = 0 := by
  obtain ⟨-, hd, ho⟩ := groundState_xcHole ht h
  constructor
  · intro he
    have h0 := congrFun (congrFun he 0) 0
    rw [hd, exchangeHole_bonding.2, ionicWeight] at h0
    have hz : U / splitting t U = 0 := by linarith
    exact (div_eq_zero_iff.1 hz).resolve_right (splitting_spec ht U).1.ne'
  · intro hU
    have hs : ionicWeight t U = 1 / 2 := by
      rw [ionicWeight, hU, zero_div, sub_zero]
    funext i j
    rw [exchangeHole_bonding.2]
    by_cases hij : i = j
    · rw [← hij, hd, hs]
      norm_num
    · rw [ho i j hij, hs]
      norm_num

/-- As `U` grows at fixed positive hopping, the ground-state hole tends to `-1` on the site of the
reference electron and to `0` on the other site. -/
theorem xcHole_tendsto {t : ℝ} (ht : 0 < t) {v : ℝ → Fin 2 → ℝ}
    (h : ∀ U, IsGroundState t U (v U)) :
    (∀ i, Tendsto (fun U => xcHole (v U) i i) atTop (𝓝 (-1))) ∧
      ∀ i j, i ≠ j → Tendsto (fun U => xcHole (v U) i j) atTop (𝓝 0) := by
  have hb : Tendsto (fun U : ℝ => 2 * (t / U)) atTop (𝓝 0) := by
    have h1 : Tendsto (fun U : ℝ => t / U) atTop (𝓝 0) :=
      tendsto_const_nhds.div_atTop tendsto_id
    have h2 := h1.const_mul 2
    rw [mul_zero] at h2
    exact h2
  -- squeeze the ionic weight between 0 and 2t/U
  have hl : Tendsto (fun U => ionicWeight t U) atTop (𝓝 0) := by
    refine tendsto_of_tendsto_of_tendsto_of_le_of_le' tendsto_const_nhds hb
      (Eventually.of_forall fun U => (ionicWeight_bounds ht U).1) ?_
    filter_upwards [eventually_gt_atTop (0 : ℝ)] with U hU
    have hR := (splitting_spec ht U).1
    have hUR : U ≤ splitting t U :=
      (le_abs_self U).trans (Real.abs_le_sqrt (by nlinarith [sq_nonneg t]))
    have hup : splitting t U ≤ U + 4 * t :=
      Real.sqrt_le_iff.2 ⟨by positivity, by nlinarith [mul_pos hU ht]⟩
    have h1 : t ≤ t / U * splitting t U := by
      rw [div_mul_eq_mul_div, le_div_iff₀ hU]
      exact mul_le_mul_of_nonneg_left hUR ht.le
    have h2 : 1 - 4 * (t / U) ≤ U / splitting t U := by
      rw [le_div_iff₀ hR]
      nlinarith
    unfold ionicWeight
    linarith
  refine ⟨fun i => ?_, fun i j hij => ?_⟩
  · have h1 := hl.sub_const 1
    rw [zero_sub] at h1
    exact h1.congr fun U => ((groundState_xcHole ht (h U)).2.1 i).symm
  · have h1 := hl.neg
    rw [neg_zero] at h1
    exact h1.congr fun U => ((groundState_xcHole ht (h U)).2.2 i j hij).symm

end

end HubbardDimerHole
```

```lean
#print axioms HubbardDimerHole.groundState_xcHole
-- 'HubbardDimerHole.groundState_xcHole' depends on axioms: [propext, Classical.choice, Quot.sound]
#print axioms HubbardDimerHole.xcHole_eq_exchangeHole_iff
-- 'HubbardDimerHole.xcHole_eq_exchangeHole_iff' depends on axioms: [propext, Classical.choice, Quot.sound]
#print axioms HubbardDimerHole.xcHole_tendsto
-- 'HubbardDimerHole.xcHole_tendsto' depends on axioms: [propext, Classical.choice, Quot.sound]
```

## How the definitions encode the dimer

A state is a real vector `v : Fin 2 → ℝ`, with `v 0` covalent and `v 1` ionic. The same index type `Fin 2` also labels the two sites in `pairDensity`, `density` and `xcHole`. `IsGroundState` is variational: the state is normalised, and no normalised state has lower energy. No eigenvector or sign convention is assumed.

`splitting` is \(R\) and `ionicWeight` is \(s\). `exchangeHole` uses the closed-shell formula for a spin-summed density matrix, whose factor of two in the denominator expresses that exchange acts only between equal spins.

The main statement, `groundState_xcHole`, takes `0 < t` and any ground state, and returns the ionic weight and both values of the hole. `xcHole_eq_exchangeHole_iff` compares the two holes as functions of both site indices. `xcHole_tendsto` takes a ground state for each real \(U\), with no continuity required in the choice, and gives the limits at fixed \(t\).

## How the lemmas follow the derivation

`pairDensity_eq` and `density_eq_one` evaluate the pair density and the density, and `energy_eq` expands the quadratic form. `splitting_spec` and `ionicWeight_bounds` supply \(R>0\), \(R^2=U^2+16t^2\) and \(0\le s\le1\).

`groundVector_isGroundState` proves the lower bound and its attainment. Inside it, `hn` is \(c^2+d^2=1\), `hl` is the Cauchy-Schwarz identity, and `ab` is the product \(2t/R\). The `linear_combination` steps check algebraic identities from the equations they name, such as the normalisation condition or the formula for \(R^2\).

`groundState_xcHole` compares an arbitrary ground state with that explicit vector. Its `hs` is the sum of two squares, and `hz` extracts \(Rc-U=0\). `exchangeHole_bonding` computes the reference hole and confirms that its density is one per site. The limit proof squeezes \(s\) between 0 and \(2t/U\).

## Zero hopping and the limits of the model

The condition \(t>0\) lets electrons move between the sites and fixes the sign of the hopping for which the bonding orbital is the lower one. At \(t=U=0\) every normalised state has energy zero, so \((1,0)\) is a ground state. Its hole is \((-1,0)\) although \(U=0\), and the equivalence with the exchange hole fails. The sign of \(U\) needs no condition: for attractive \(U<0\) the same formula gives \(s>1/2\).

The theorems concern the \(2\times2\) block with real amplitudes. Its derivation from the full two-electron Hamiltonian, and the absence of a lower state in another symmetry sector, are inputs. The sites are equivalent, and there is no bias between them or inter-site repulsion.

The hole is that of the interacting state at the stated \(U\). It is not the average over coupling strengths that enters the exchange-correlation energy in density functional theory, so these values do not by themselves fix a mixing fraction for a hybrid functional.
